import Mathlib

/-!
# Bulk modulus and permittivity of a solid with coated-sphere pores

An isotropic, linear skeleton with bulk modulus Ks, shear modulus Gs, Poisson ratio 0.2 and relative permittivity s contains empty spherical pores. Each pore sits in a concentric shell, and scaled copies of equal porosity fill space. Under hydrostatic load, the radial displacement in a shell at distance r from its centre is u = A·r + B/r², with constant coefficients A and B.

The porous film has bulk modulus K and relative permittivity k, and x = (s − k)/(s − 1) is the fraction of the skeleton's susceptibility removed by the pores. The model's result K/Ks = (1 − x)/(1 + b·x), with b = (s + 2)/(3s), is taken as given. The fractional modulus loss is 1 − K/Ks, and the fractional permittivity loss is (s − k)/s = (s − 1)·x/s.
-/

open Real

namespace BulkModulusAndPermittivityOfA

/-- For the displacement u = A·r + B/r², with A, B, r and both moduli positive, the radial stress (Ks + 4Gs/3)·du/dr + 2(Ks − 2Gs/3)·u/r equals 3Ks·A − 4Gs·B/r³. -/
theorem radial_stress_in_shell (Ks Gs r A B u : ℝ) (hKs : 0 < Ks) (hGs : 0 < Gs) (hr : 0 < r) (hA : 0 < A) (hB : 0 < B)
    (eu : u = A * r + B / r ^ 2) :
    (Ks + 4 * Gs / 3) * deriv (fun r ↦ A * r + B / r ^ 2) r + 2 * (Ks - 2 * Gs / 3) * u / r = 3 * Ks * A - 4 * Gs * B / r ^ 3 := by
  subst eu
  have hder : HasDerivAt (fun r ↦ A * r + B / r ^ 2) _ r :=
    ((hasDerivAt_id' _).const_mul A).fun_add ((hasDerivAt_const _ B).fun_div ((hasDerivAt_id' _).fun_pow 2) (by positivity))
  rw [hder.deriv]
  field_simp
  ring

/-- At fixed skeleton permittivity s > 0, the derivative of the modulus ratio K/Ks with respect to the removed fraction x is −(1 + b) at x = 0. -/
theorem initial_slope_of_modulus_ratio (s b : ℝ) (hs : 0 < s) (hne : 1 + (s + 2) / (3 * s) * 0 ≠ 0) (eb : b = (s + 2) / (3 * s)) :
    deriv (fun x ↦ (1 - x) / (1 + (s + 2) / (3 * s) * x)) 0 = -(1 + b) := by
  subst eb
  have hder : HasDerivAt (fun x ↦ (1 - x) / (1 + (s + 2) / (3 * s) * x)) _ 0 :=
    ((hasDerivAt_id' _).const_sub 1).fun_div (((hasDerivAt_id' _).const_mul ((s + 2) / (3 * s))).const_add 1) (by positivity)
  rw [hder.deriv]
  ring

/-- For x > 0, the formula for K/Ks evaluated at s = 1 equals (1 − x)/(1 + x). -/
theorem modulus_ratio_at_unit_skeleton_permittivity (x : ℝ) (hx : 0 < x) :
    (1 - x) / (1 + (1 + 2) / (3 * 1) * x) = (1 - x) / (1 + x) := by
  ring

/-- At fixed removed fraction x > 0, the derivative of the formula for K/Ks with respect to the skeleton permittivity s is 2x(1 − x)/(3(1 + x)²) at s = 1. -/
theorem modulus_ratio_slope_in_skeleton_permittivity_at_one (x : ℝ) (hx : 0 < x) :
    deriv (fun s ↦ (1 - x) / (1 + (s + 2) / (3 * s) * x)) 1 = 2 * x * (1 - x) / (3 * (1 + x) ^ 2) := by
  have hder : HasDerivAt (fun s ↦ (1 - x) / (1 + (s + 2) / (3 * s) * x)) _ 1 :=
    (hasDerivAt_const _ (1 - x)).fun_div (((((hasDerivAt_id' _).add_const 2).fun_div ((hasDerivAt_id' _).const_mul 3) (by positivity)).mul_const x).const_add 1) (by positivity)
  rw [hder.deriv]
  field_simp
  ring

/-- For s > 0 and s ≠ 1, the quantity (1 + b)·s/(s − 1) equals 4/3 + 2/(s − 1). This quantity is the first-order fractional modulus loss (1 + b)·x divided by the fractional permittivity loss (s − 1)·x/s. -/
theorem initial_ratio_of_modulus_loss_to_permittivity_loss (s b : ℝ) (hs : 0 < s) (hne : s - 1 ≠ 0) (eb : b = (s + 2) / (3 * s)) :
    (1 + b) * s / (s - 1) = 4 / 3 + 2 / (s - 1) := by
  subst eb
  field_simp
  ring

end BulkModulusAndPermittivityOfA
